import Mathlib

/-!
# Effective spot width in a two-colour resist with an inhibiting ring

A Gaussian writing spot with full width at half maximum (FWHM) da initiates polymerisation in a thin resist that responds locally and instantly. A coaxial ring of intensity I multiplies the initiation rate by exp(−I/Ib), where Ib is the inhibition intensity scale. The ring has power Pa and reaches its peak intensity Iₘ = Pa/(π·e·Ra²) at radius Ra. At small distances r from the axis it is approximated by the parabola I = Iₘ·(e/Ra²)·r². The rate is then Gaussian with effective FWHM d = da/√(1 + (e/Ra²)·da²·Iₘ/(4·ln 2·Ib)).

In the line 1/d² = Aa + sa·Pa, the intercept is Aa = 1/da² and the slope is sa = 1/(4π·ln 2·Ra⁴·Ib). Errors of the fitted Aa and sa are propagated to da and Ib to first order, using logarithmic derivatives. All variables are positive; log is the natural logarithm and exp 1 is e.
-/

open Real

namespace EffectiveSpotWidthInATwo

/-- The expression for 1/d² in the parabolic approximation of the ring equals 1/da² + Pa/(4π·ln 2·Ra⁴·Ib), which is linear in the ring power Pa. -/
theorem inverse_square_effective_width_linear_in_ring_power (da Ib Ra Pa : ℝ) (hda : 0 < da) (hIb : 0 < Ib) (hRa : 0 < Ra) (hPa : 0 < Pa)
    (hne : 4 * log 2 * Ib ≠ 0) (hne1 : 4 * π * log 2 * Ra ^ 4 * Ib ≠ 0) :
    (1 + exp 1 / Ra ^ 2 * da ^ 2 * (Pa / (π * exp 1 * Ra ^ 2)) / (4 * log 2 * Ib)) / da ^ 2 = 1 / da ^ 2 + Pa / (4 * π * log 2 * Ra ^ 4 * Ib) := by
  field_simp

/-- The logarithm of the writing spot's FWHM, 1/√Aa, has derivative −1/(2·Aa) with respect to the intercept Aa. -/
theorem deriv_log_spot_width_wrt_intercept (Aa : ℝ) (hAa : 0 < Aa) :
    deriv (fun Aa ↦ log (1 / √Aa)) Aa = (-1) / (2 * Aa) := by
  have hder : HasDerivAt (fun Aa ↦ log (1 / √Aa)) _ Aa :=
    ((hasDerivAt_const _ 1).fun_div ((hasDerivAt_id' _).sqrt (by positivity)) (by positivity)).log (by positivity)
  rw [hder.deriv]
  field_simp
  rw [Real.sq_sqrt (by positivity)]
  ring

/-- At fixed ring radius Ra, the logarithm of the inhibition intensity scale, 1/(4π·ln 2·Ra⁴·sa), has derivative −1/sa with respect to the slope sa. -/
theorem deriv_log_inhibition_intensity_scale_wrt_slope (Ra sa : ℝ) (hRa : 0 < Ra) (hsa : 0 < sa) (hne : 4 * π * log 2 * Ra ^ 4 * sa ≠ 0) :
    deriv (fun sa ↦ log (1 / (4 * π * log 2 * Ra ^ 4 * sa))) sa = (-1) / sa := by
  have hder : HasDerivAt (fun sa ↦ log (1 / (4 * π * log 2 * Ra ^ 4 * sa))) _ sa :=
    ((hasDerivAt_const _ 1).fun_div ((hasDerivAt_id' _).const_mul (4 * π * log 2 * Ra ^ 4)) hne).log (by positivity)
  rw [hder.deriv]
  field_simp
  ring

end EffectiveSpotWidthInATwo
